import Mathlib

/-!
# Late thickness and thickness gap in logarithmic nitridation

A nitride film of thickness x grows at the rate u·exp(−x/l), where l is the thickness over which the rate falls by a factor e. The rate at zero thickness is u = A·exp(−b/Ts), with prefactor A, absolute temperature Ts and b the activation energy divided by the Boltzmann constant; z is 1/Ts. For a film grown from a bare surface for a time th, with u·th/l ≫ 1, the thickness is taken as l·log(u·th/l).

Two films at different fixed temperatures are compared through w = exp(δ/l), where δ is the thickness of the hotter film minus that of the cooler one. The cooler film has thickness q, initially q0; w0 is the initial value of w, and rr is the ratio of u at the hotter point to u at the cooler point. A temperature difference is called d.
-/

open Real

namespace LateThicknessAndThicknessGapIn

/-- At fixed growth time, the derivative of the late thickness with respect to inverse temperature z is −l·b. -/
theorem late_thickness_slope_in_inverse_temperature (z l th A b : ℝ) (hz : 0 < z) (hl : 0 < l) (hth : 0 < th) (hA : 0 < A) (hb : 0 < b) :
    deriv (fun z ↦ l * log (A * exp ((-b) * z) * th / l)) z = (-l) * b := by
  have hder : HasDerivAt (fun z ↦ l * log (A * exp ((-b) * z) * th / l)) _ z :=
    ((((((hasDerivAt_id' _).const_mul (-b)).exp.const_mul A).mul_const th).div_const l).log (by positivity)).const_mul l
  rw [hder.deriv]
  field_simp

/-- At fixed growth time, the derivative of the late thickness with respect to temperature is l·b/Ts². -/
theorem late_thickness_temperature_derivative (l th A b Ts : ℝ) (hl : 0 < l) (hth : 0 < th) (hA : 0 < A) (hb : 0 < b) (hTs : 0 < Ts) :
    deriv (fun Ts ↦ l * log (A * exp ((-b) / Ts) * th / l)) Ts = l * b / Ts ^ 2 := by
  have hder : HasDerivAt (fun Ts ↦ l * log (A * exp ((-b) / Ts) * th / l)) _ Ts :=
    ((((((hasDerivAt_const _ (-b)).fun_div (hasDerivAt_id' _) (by positivity)).exp.const_mul A).mul_const th).div_const l).log (by positivity)).const_mul l
  rw [hder.deriv]
  field_simp
  ring

/-- The expression w = rr + (w0 − rr)·exp(−(q − q0)/l) satisfies the differential equation dw/dq = (rr − w)/l. -/
theorem gap_exponential_satisfies_linear_equation (q q0 l rr w0 : ℝ) (hq : 0 < q) (hq0 : 0 < q0) (hl : 0 < l) (hrr : 0 < rr) (hw0 : 0 < w0) :
    deriv (fun q ↦ rr + (w0 - rr) * exp ((-(q - q0)) / l)) q = (rr - (rr + (w0 - rr) * exp ((-(q - q0)) / l))) / l := by
  have hder : HasDerivAt (fun q ↦ rr + (w0 - rr) * exp ((-(q - q0)) / l)) _ q :=
    ((((hasDerivAt_id' _).sub_const q0).fun_neg.div_const l).exp.const_mul (w0 - rr)).const_add rr
  rw [hder.deriv]
  ring

/-- For two temperatures that differ by d and have the midpoint Ts + 5, the inverse of the cooler minus the inverse of the hotter equals d/((Ts + 5)² − d²/4). -/
theorem inverse_temperature_difference_about_midpoint (Ts d : ℝ) (hTs : 0 < Ts) (hd : 0 < d) (hne : Ts + 5 - d / 2 ≠ 0)
    (hne1 : (Ts + 5) ^ 2 - d ^ 2 / 4 ≠ 0) :
    1 / (Ts + 5 - d / 2) - 1 / (Ts + 5 + d / 2) = d / ((Ts + 5) ^ 2 - d ^ 2 / 4) := by
  grind

/-- At fixed growth time and fixed zero-thickness rate u, the derivative of the late thickness with respect to l is log(u·th/l) − 1. -/
theorem late_thickness_derivative_in_decay_length (l u th : ℝ) (hl : 0 < l) (hu : 0 < u) (hth : 0 < th) :
    deriv (fun l ↦ l * log (u * th / l)) l = log (u * th / l) - 1 := by
  have hder : HasDerivAt (fun l ↦ l * log (u * th / l)) _ l :=
    (hasDerivAt_id' _).fun_mul (((hasDerivAt_const _ (u * th)).fun_div (hasDerivAt_id' _) (by positivity)).log (by positivity))
  rw [hder.deriv]
  field_simp
  ring

end LateThicknessAndThicknessGapIn
